import Mathlib

/-!
# Exchange splitting of the configuration lⁿs: spin algebra and the 3s–3d integrand

An s electron couples to a term of spin Sv > 0 of the shell lⁿ, giving two terms of total spin Sv ± 1/2. To first order, without spin-dependent forces, the exchange energy between the shells is −K(n/2 + 2S·s). Here S and s are the spin operators (in units of ħ) of the shell and the s electron, and K = Gˡ/(2l+1), with Gˡ Slater's exchange integral. Let Ē be the energy common to both terms, including −nK/2. Measured from Ē, each term lies at −K times its eigenvalue of 2S·s.

For hydrogenic 3s and 3d orbitals with common effective charge Z, x = 2Zr/(3a₀) is the scaled radius, a₀ being the Bohr radius. Their exchange integral G² (multipole order 2) is proportional to the integral over x > 0 of x⁶(x²−6x+6)e⁻ˣ times an inner integral, which equals x²(x−3)e⁻ˣ.
-/

open Real

namespace ExchangeSplittingOfTheConfigurationL

/-- For total spin S′ = Sv + 1/2, the eigenvalue S′(S′+1) − Sv(Sv+1) − 3/4 of 2S·s equals Sv. -/
theorem spin_coupling_eigenvalue_high_spin (Sv : ℝ) (hSv : 0 < Sv) :
    (Sv + 1 / 2) * (Sv + 3 / 2) - Sv * (Sv + 1) - 3 / 4 = Sv := by
  ring

/-- For total spin S′ = Sv − 1/2, the eigenvalue S′(S′+1) − Sv(Sv+1) − 3/4 of 2S·s equals −(Sv + 1). -/
theorem spin_coupling_eigenvalue_low_spin (Sv : ℝ) (hSv : 0 < Sv) :
    (Sv - 1 / 2) * (Sv + 1 / 2) - Sv * (Sv + 1) - 3 / 4 = -(Sv + 1) := by
  ring

/-- The offsets from Ē of the high-spin and low-spin terms, −Sv and Sv + 1 in units of K, sum to zero when weighted by the spin multiplicities 2Sv + 2 and 2Sv. -/
theorem multiplicity_weighted_offsets_cancel (Sv : ℝ) (hSv : 0 < Sv) :
    (2 * Sv + 2) * (-Sv) + 2 * Sv * (Sv + 1) = 0 := by
  ring

/-- In the integrand of the hydrogenic 3s–3d exchange integral, the polynomial factor x⁶(x² − 6x + 6) times the factor x²(x − 3) from the inner integral equals x⁸(x³ − 9x² + 24x − 18). -/
theorem exchange_integrand_3s_3d_polynomial (x : ℝ) (hx : 0 < x) :
    x ^ 6 * (x ^ 2 - 6 * x + 6) * x ^ 2 * (x - 3) = x ^ 8 * (x ^ 3 - 9 * x ^ 2 + 24 * x - 18) := by
  ring

end ExchangeSplittingOfTheConfigurationL
